import Mathlib

/-!
# Squeeze flow of an epoxy film under a pressed die

A die is pressed onto a substrate with a constant force F, carried by the epoxy film between them. Both faces are rigid, parallel, coaxial discs of radius R. The epoxy is an incompressible Newtonian liquid of viscosity mu in creeping flow without slip, and the film is thin compared with R. It fills the joint from time t = 0, when its thickness is h0; hs is its thickness at time t.

At thickness h the die approaches at the closing speed V, and z is the height above the substrate. Under constant force the closing speed is Vb = b·h³, with b constant in time. Then gb is the radial velocity divided by the distance from the axis, wb the vertical velocity (upward positive), and q = z(h − z)/h².
-/

open Real

namespace SqueezeFlowOfAnEpoxyFilm

/-- At the die face, z = h, the vertical velocity −V(3z²/h² − 2z³/h³) of the liquid equals −V, the velocity of the die. -/
theorem vertical_velocity_at_die_face (h V : ℝ) (hh : 0 < h) (hV : 0 < V) :
    (-V) * (3 * h ^ 2 / h ^ 2 - 2 * h ^ 3 / h ^ 3) = -V := by
  field_simp
  ring

/-- The film thickness given by the Stefan law, 1/h² = 1/h0² + 4Ft/(3πμR⁴), satisfies the thinning equation dh/dt = −2Fh³/(3πμR⁴). -/
theorem stefan_law_satisfies_thinning_equation (R mu F t h0 hs : ℝ) (hR : 0 < R) (hmu : 0 < mu) (hF : 0 < F) (ht : 0 < t) (hh0 : 0 < h0)
    (ehs : hs = 1 / √(1 / h0 ^ 2 + 4 * F * t / (3 * π * mu * R ^ 4))) :
    deriv (fun t ↦ 1 / √(1 / h0 ^ 2 + 4 * F * t / (3 * π * mu * R ^ 4))) t = (-2) * F * hs ^ 3 / (3 * π * mu * R ^ 4) := by
  subst ehs
  have hder : HasDerivAt (fun t ↦ 1 / √(1 / h0 ^ 2 + 4 * F * t / (3 * π * mu * R ^ 4))) _ t :=
    (hasDerivAt_const _ 1).fun_div (((((hasDerivAt_id' _).const_mul (4 * F)).div_const (3 * π * mu * R ^ 4)).const_add (1 / h0 ^ 2)).sqrt (by positivity)) (by positivity)
  rw [hder.deriv]
  ring

/-- With the closing speed V = b·h³, the radial acceleration of the liquid divided by the distance from the axis, ∂g/∂t + g² + w ∂g/∂z, equals −3(V²/h²)q(1 + q). -/
theorem radial_acceleration_under_constant_force (z h b Vb gb q wb : ℝ) (hz : 0 < z) (hh : 0 < h) (hb : 0 < b) (eVb : Vb = b * h ^ 3)
    (egb : gb = 3 * b * z * (h - z)) (eq : q = z * (h - z) / h ^ 2)
    (ewb : wb = (-b) * (3 * z ^ 2 * h - 2 * z ^ 3)) :
    (-Vb) * deriv (fun h ↦ 3 * b * z * (h - z)) h + gb ^ 2 + wb * deriv (fun z ↦ 3 * b * z * (h - z)) z = (-3) * Vb ^ 2 / h ^ 2 * q * (1 + q) := by
  subst ewb eq egb eVb
  have hder1 : HasDerivAt (fun h ↦ 3 * b * z * (h - z)) _ h :=
    ((hasDerivAt_id' _).sub_const z).const_mul (3 * b * z)
  have hder2 : HasDerivAt (fun z ↦ 3 * b * z * (h - z)) _ z :=
    ((hasDerivAt_id' _).const_mul (3 * b)).fun_mul ((hasDerivAt_id' _).const_sub h)
  rw [hder1.deriv, hder2.deriv]
  field_simp
  ring

/-- For a central dot of epoxy with volume Ω = πR²h0, the upper bound 3μΩ²/(8πFh0⁴) on the time it takes to spread to the rim equals half the time constant 3πμR⁴/(4Fh0²) of the filled joint. -/
theorem spreading_time_bound_eq_half_time_constant (R mu F h0 : ℝ) (hR : 0 < R) (hmu : 0 < mu) (hF : 0 < F) (hh0 : 0 < h0) :
    3 * mu * (π * R ^ 2 * h0) ^ 2 / (8 * π * F * h0 ^ 4) = 3 * π * mu * R ^ 4 / (8 * F * h0 ^ 2) := by
  field_simp

end SqueezeFlowOfAnEpoxyFilm
